import Mathlib

/-!
# Middle-node voltage of a SiC JFET cascode at turn-off

A normally-on SiC JFET and a silicon MOSFET form a cascode. The JFET source and MOSFET drain form the middle node; both gates and the MOSFET source are grounded. Capacitances are constant, with no leakage or lead inductance. With the MOSFET off, the node follows the rising JFET drain voltage v until the JFET cuts off at u = |V_T|, the magnitude of its threshold voltage. The node charge is then conserved until the MOSFET avalanches at its breakdown voltage w.

Here a is the JFET drain–source capacitance, and b is the node's capacitance to ground: the JFET gate–source capacitance plus the MOSFET output capacitance. Voltages are measured from ground, and all five quantities are positive. After cutoff, without the avalanche clamp, the node voltage is V_M = u + a(v − u)/(a + b).
-/

open Real

namespace MiddleNodeVoltageOfASic

/-- With V_M = u + a(v − u)/(a + b), the charge a(V_M − v) + b·V_M on the plates connected to the middle node equals its value at cutoff, b·u. -/
theorem middle_node_charge_equals_cutoff_charge (a b u v : ℝ) (ha : 0 < a) (hb : 0 < b) (hu : 0 < u) (hv : 0 < v) :
    a * (u + a * (v - u) / (a + b) - v) + b * (u + a * (v - u) / (a + b)) = b * u := by
  field_simp
  ring

/-- The total node capacitance a + b times the margin w − V_M between the breakdown voltage and the unclamped node voltage equals b(w − u) − a(v − w). -/
theorem total_capacitance_times_avalanche_margin (a b u w v : ℝ) (ha : 0 < a) (hb : 0 < b) (hu : 0 < u) (hw : 0 < w) (hv : 0 < v) :
    (a + b) * (w - u - a * (v - u) / (a + b)) = b * (w - u) - a * (v - w) := by
  field_simp
  ring

end MiddleNodeVoltageOfASic
